import Mathlib

/-!
# Parabolic grain growth in doped polysilicon driven by charged vacancies

Polysilicon is annealed at constant temperature and electron concentration. Grains grow self-similarly, with boundary velocity Ms·gs·curvature (principal curvatures summed). Atoms cross boundaries through dilute neutral and singly negative vacancies; electrons obey Boltzmann statistics. With equilibrium vacancies, the growth constant d(Lss²)/dts is K = Kᵢ(1+bb·us)/(1+bb).

Here ts is time; La and Lss are the initial and current mean grain diameters; gs is boundary energy per area, Ms mobility, ss/Lss total boundary area (ss constant), and qs/Lss² mean square curvature. us is the electron concentration divided by its intrinsic value. In intrinsic material, rr is the negative-to-neutral ratio of vacancy populations, and bb that of the jumps they carry. nu0 and bb·nu0/rr are the jump rates into a neutral and a negative vacancy; Gfro is their population-weighted mean. Ks is the intrinsic growth constant Kᵢ, except in the time-exponent theorem, where it is K.
-/

open Real

namespace ParabolicGrainGrowthInDopedPolysilicon

/-- If the mean diameter is Lss = √(La² + 2·qs·Ms·gs·ts), the total boundary area A = ss/Lss changes in time at the rate −Ms·gs·(qs/Lss²)·A. -/
theorem parabolic_growth_satisfies_boundary_area_law (gs Ms qs ts La ss Lss : ℝ) (hgs : 0 < gs) (hMs : 0 < Ms) (hqs : 0 < qs) (hts : 0 < ts)
    (hLa : 0 < La) (hss : 0 < ss) (eLss : Lss = √(La ^ 2 + 2 * qs * Ms * gs * ts)) :
    deriv (fun ts ↦ ss / √(La ^ 2 + 2 * qs * Ms * gs * ts)) ts = (-Ms) * gs * (qs / Lss ^ 2) * (ss / Lss) := by
  subst eLss
  have hder : HasDerivAt (fun ts ↦ ss / √(La ^ 2 + 2 * qs * Ms * gs * ts)) _ ts :=
    (hasDerivAt_const _ ss).fun_div ((((hasDerivAt_id' _).const_mul (2 * qs * Ms * gs)).const_add (La ^ 2)).sqrt (by positivity)) (by positivity)
  rw [hder.deriv]
  ring

/-- The mean jump rate per vacancy, Gfro, which sets the boundary jump rate when the total vacancy fraction is frozen, equals its intrinsic value (us = 1) times (1 + bb·us)/(1 + bb) · (1 + rr)/(1 + rr·us). -/
theorem jump_rate_ratio_with_frozen_vacancy_total (us bb rr nu0 Gfro : ℝ) (hus : 0 < us) (hbb : 0 < bb) (hrr : 0 < rr) (hnu0 : 0 < nu0)
    (eGfro : Gfro = (nu0 + bb * nu0 / rr * rr * us) / (1 + rr * us)) :
    Gfro / ((nu0 + bb * nu0 / rr * rr * 1) / (1 + rr * 1)) = (1 + bb * us) / (1 + bb) * (1 + rr) / (1 + rr * us) := by
  subst eGfro
  field_simp

/-- If the jump rates into neutral and negative vacancies are equal (bb = rr), the jump rate at frozen total vacancy fraction equals its intrinsic value at any electron concentration. -/
theorem no_enhancement_with_frozen_total_and_equal_jump_rates (us rr nu0 : ℝ) (hus : 0 < us) (hrr : 0 < rr) (hnu0 : 0 < nu0) :
    (nu0 + rr * nu0 / rr * rr * us) / (1 + rr * us) / ((nu0 + rr * nu0 / rr * rr * 1) / (1 + rr * 1)) = 1 := by
  field_simp

/-- The slope of the growth constant Ks·(1 + bb·us)/(1 + bb) with respect to us, divided by its extrapolated intercept at us = 0, equals bb. -/
theorem growth_constant_slope_over_intercept_eq_jump_ratio (Ks us bb : ℝ) (hKs : 0 < Ks) (hus : 0 < us) (hbb : 0 < bb)
    (hne : Ks * (1 + bb * 0) / (1 + bb) ≠ 0) :
    deriv (fun us ↦ Ks * (1 + bb * us) / (1 + bb)) us / (Ks * (1 + bb * 0) / (1 + bb)) = bb := by
  have hder : HasDerivAt (fun us ↦ Ks * (1 + bb * us) / (1 + bb)) _ us :=
    ((((hasDerivAt_id' _).const_mul bb).const_add 1).const_mul Ks).div_const (1 + bb)
  rw [hder.deriv]
  field_simp
  ring

/-- For K = Ks·(1 + bb·us)/(1 + bb), the logarithmic derivative ∂ln K/∂ln us equals bb·us/(1 + bb·us). -/
theorem doping_exponent_of_growth_constant (Ks us bb : ℝ) (hKs : 0 < Ks) (hus : 0 < us) (hbb : 0 < bb) :
    us * deriv (fun us ↦ log (Ks * (1 + bb * us) / (1 + bb))) us = bb * us / (1 + bb * us) := by
  have hder : HasDerivAt (fun us ↦ log (Ks * (1 + bb * us) / (1 + bb))) _ us :=
    (((((hasDerivAt_id' _).const_mul bb).const_add 1).const_mul Ks).div_const (1 + bb)).log (by positivity)
  rw [hder.deriv]
  field_simp

/-- For the mean diameter L = √(La² + Ks·ts), where Ks is the growth constant of the sample, the time exponent ∂ln L/∂ln ts equals (1 − La²/L²)/2. -/
theorem time_exponent_of_grain_diameter (ts La Ks : ℝ) (hts : 0 < ts) (hLa : 0 < La) (hKs : 0 < Ks) :
    ts * deriv (fun ts ↦ log (√(La ^ 2 + Ks * ts))) ts = (1 - La ^ 2 / (La ^ 2 + Ks * ts)) / 2 := by
  have hder : HasDerivAt (fun ts ↦ log (√(La ^ 2 + Ks * ts))) _ ts :=
    ((((hasDerivAt_id' _).const_mul Ks).const_add (La ^ 2)).sqrt (by positivity)).log (by positivity)
  rw [hder.deriv]
  field_simp
  rw [Real.sq_sqrt (by positivity)]
  ring

end ParabolicGrainGrowthInDopedPolysilicon
